import Mathlib

/-!
# Sensitivity of cobalt gettering parameters to optimum-anneal data

Dissolved cobalt of concentration C precipitates at oxide precipitates at the rate K·(C − C_eq), with K = K₀·exp(−E_m/kT) and C_eq = C₀·exp(−H_s/kT). At two concentrations C₁ and C₂, the temperature of fastest initial loss and the fractional loss rate there, s₁ or s₂, are measured. The absolute temperatures of fastest loss are u for C₁ and v for C₂. L = ln(C₁/C₂) and m = ln(s₁/s₂) are the logarithmic ratios of the concentrations and of the fractional loss rates. The model then gives H_s/k = L/(1/v − 1/u) and ln(C₀/C₁) = ln(m/(L + m)) + L·g, with g = v/(u − v). The derivatives of these expressions show how measurement errors carry over to the parameters.
-/

open Real

namespace SensitivityOfCobaltGetteringParametersTo

/-- At fixed v and L, the derivative of H_s/k with respect to the first optimum temperature u is −L/((1/v − 1/u)²·u²). -/
theorem deriv_solubility_energy_wrt_first_temperature (u v L : ℝ) (hu : 0 < u) (hv : 0 < v) (hL : 0 < L) (hne : 1 / v - 1 / u ≠ 0)
    (hne1 : (1 / v - 1 / u) ^ 2 ≠ 0) :
    deriv (fun u ↦ L / (1 / v - 1 / u)) u = (-L) / (1 / v - 1 / u) ^ 2 / u ^ 2 := by
  have hder : HasDerivAt (fun u ↦ L / (1 / v - 1 / u)) _ u :=
    (hasDerivAt_const _ L).fun_div (((hasDerivAt_const _ 1).fun_div (hasDerivAt_id' _) (by positivity)).const_sub (1 / v)) hne
  rw [hder.deriv]
  ring

/-- At fixed u and L, the derivative of H_s/k with respect to the second optimum temperature v is L/((1/v − 1/u)²·v²). -/
theorem deriv_solubility_energy_wrt_second_temperature (u v L : ℝ) (hu : 0 < u) (hv : 0 < v) (hL : 0 < L) (hne : 1 / v - 1 / u ≠ 0)
    (hne1 : (1 / v - 1 / u) ^ 2 ≠ 0) :
    deriv (fun v ↦ L / (1 / v - 1 / u)) v = L / (1 / v - 1 / u) ^ 2 / v ^ 2 := by
  have hder : HasDerivAt (fun v ↦ L / (1 / v - 1 / u)) _ v :=
    (hasDerivAt_const _ L).fun_div (((hasDerivAt_const _ 1).fun_div (hasDerivAt_id' _) (by positivity)).sub_const (1 / u)) hne
  rw [hder.deriv]
  ring

/-- The squares of the derivatives of g = v/(u − v) with respect to the two optimum temperatures add up to (u² + v²)/(u − v)⁴. -/
theorem sum_sq_temperature_derivs_of_g (u v : ℝ) (hu : 0 < u) (hv : 0 < v) (hne : u - v ≠ 0) (hne1 : (u - v) ^ 4 ≠ 0) :
    (deriv (fun u ↦ v / (u - v)) u) ^ 2 + (deriv (fun v ↦ v / (u - v)) v) ^ 2 = (u ^ 2 + v ^ 2) / (u - v) ^ 4 := by
  have hder1 : HasDerivAt (fun u ↦ v / (u - v)) _ u :=
    (hasDerivAt_const _ v).fun_div ((hasDerivAt_id' _).sub_const v) hne
  have hder2 : HasDerivAt (fun v ↦ v / (u - v)) _ v :=
    (hasDerivAt_id' _).fun_div ((hasDerivAt_id' _).const_sub u) hne
  rw [hder1.deriv, hder2.deriv]
  field_simp
  ring

/-- At fixed optimum temperatures and fixed L, the derivative of ln(C₀/C₁) with respect to the logarithmic rate ratio m is L/(m·(L + m)). -/
theorem deriv_log_solubility_prefactor_wrt_log_rate_ratio (u v L m : ℝ) (hu : 0 < u) (hv : 0 < v) (hL : 0 < L) (hm : 0 < m) (hne : u - v ≠ 0) :
    deriv (fun m ↦ log (m / (L + m)) + L * v / (u - v)) m = L / (m * (L + m)) := by
  have hder : HasDerivAt (fun m ↦ log (m / (L + m)) + L * v / (u - v)) _ m :=
    (((hasDerivAt_id' _).fun_div ((hasDerivAt_id' _).const_add L) (by positivity)).log (by positivity)).add_const (L * v / (u - v))
  rw [hder.deriv]
  field_simp
  ring

end SensitivityOfCobaltGetteringParametersTo
